import Mathlib

/-!
# Segregation transfer of phosphorus between a silicon cell and an oxide cell

Phosphorus crosses a flat, immobile interface between a silicon cell of width a and an oxide cell of width b. Its concentration is x in the silicon cell and y in the oxide cell. The flux from silicon to oxide is Js = q(x − s·y), where q is the constant transfer coefficient and s the constant segregation ratio (silicon over oxide concentration at zero flux). Diffusion is left out, so dx/dt = −Js/a and dy/dt = Js/b. In the theorems, t is the length of a time step, and x, y are the concentrations before the step. The difference x − s·y is the departure from segregation equilibrium, a·x + b·y is the dose, and Rs = q(1/a + s/b) is the relaxation rate. Ji = Js/(1 + t·Rs) is the flux used in an implicit step. The quantities q, a, b, s, t, x, y are assumed positive.
-/

open Real

namespace SegregationTransferOfPhosphorusBetweenA

/-- A forward Euler transfer step of length t with the flux Js multiplies the departure from equilibrium x − s·y by 1 − t·Rs. -/
theorem explicit_step_scales_departure_from_equilibrium (q a b s t x y Js Rs : ℝ) (hq : 0 < q) (ha : 0 < a) (hb : 0 < b) (hs : 0 < s)
    (ht : 0 < t) (hx : 0 < x) (hy : 0 < y) (eJs : Js = q * (x - s * y))
    (eRs : Rs = q * (1 / a + s / b)) :
    x - t * Js / a - s * (y + t * Js / b) = (1 - t * Rs) * (x - s * y) := by
  subst eRs eJs
  ring

/-- A forward Euler transfer step leaves the dose a·x + b·y unchanged, whatever the step length t. -/
theorem explicit_step_conserves_dose (q a b s t x y Js : ℝ) (hq : 0 < q) (ha : 0 < a) (hb : 0 < b) (hs : 0 < s) (ht : 0 < t)
    (hx : 0 < x) (hy : 0 < y) (eJs : Js = q * (x - s * y)) :
    a * (x - t * Js / a) + b * (y + t * Js / b) = a * x + b * y := by
  subst eJs
  field_simp
  ring

/-- With the concentrations changing at the rates −Js/a and Js/b, the expression for half the rate of change of the weighted sum of squares a·x² + s·b·y² equals −q(x − s·y)². -/
theorem half_rate_of_weighted_square_sum_under_transfer (q a b s x y Js : ℝ) (hq : 0 < q) (ha : 0 < a) (hb : 0 < b) (hs : 0 < s) (hx : 0 < x)
    (hy : 0 < y) (eJs : Js = q * (x - s * y)) :
    a * x * ((-Js) / a) + s * b * y * (Js / b) = (-q) * (x - s * y) ^ 2 := by
  subst eJs
  field_simp
  ring

/-- The weighted sum of squares a·x² + s·b·y², multiplied by 1/a + s/b, minus the squared departure from equilibrium, equals s/(a·b) times the squared dose. -/
theorem weighted_square_sum_departure_dose_identity (a b s x y : ℝ) (ha : 0 < a) (hb : 0 < b) (hs : 0 < s) (hx : 0 < x) (hy : 0 < y) :
    (1 / a + s / b) * (a * x ^ 2 + s * b * y ^ 2) - (x - s * y) ^ 2 = s * (a * x + b * y) ^ 2 / (a * b) := by
  field_simp
  ring

/-- A transfer step of length t with the flux Ji = Js/(1 + t·Rs) divides the departure from equilibrium x − s·y by 1 + t·Rs. -/
theorem implicit_step_divides_departure_from_equilibrium (q a b s t x y Js Rs Ji : ℝ) (hq : 0 < q) (ha : 0 < a) (hb : 0 < b) (hs : 0 < s)
    (ht : 0 < t) (hx : 0 < x) (hy : 0 < y) (eJs : Js = q * (x - s * y))
    (eRs : Rs = q * (1 / a + s / b)) (eJi : Ji = Js / (1 + t * Rs)) :
    x - t * Ji / a - s * (y + t * Ji / b) = (x - s * y) / (1 + t * Rs) := by
  subst eJi eRs eJs
  field_simp
  ring

end SegregationTransferOfPhosphorusBetweenA
